import Mathlib

/-!
# Wurtzite elastic constants from zincblende

A wurtzite crystal is modelled as equal volumes of a zincblende crystal in two orientations, related by a half-turn about [111]. Elasticity is linear, and the strains of the two orientations may differ freely about a fixed mean.

A11, A12 and A44 are the cubic elastic constants, kb is the bulk modulus, and p = (A11 − A12)/2 and m = A44 are the two cubic shear moduli. b13, b33, b44 and b66 are the stiffness constants of the same cubic crystal in axes with direction 1 along [1,−1,0], 2 along [1,1,−2] and 3 along [111]. bd is its 14 entry in these axes, which changes sign between the orientations. w44 and w66 are the wurtzite shear constants after the strains have relaxed; the 13 and 33 constants remain b13 and b33.
-/

open Real

namespace WurtziteElasticConstantsFromZincblende

/-- The stiffness constant b33 along [111] equals the bulk modulus plus four thirds of the cubic shear modulus m. -/
theorem axial_constant_from_bulk_and_shear_moduli (kb m p A11 A12 A44 b33 : ℝ) (hkb : 0 < kb) (hm : 0 < m) (hp : 0 < p)
    (eA11 : A11 = kb + 4 * p / 3) (eA12 : A12 = kb - 2 * p / 3) (eA44 : A44 = m)
    (eb33 : b33 = (A11 + 2 * A12 + 4 * A44) / 3) :
    b33 = kb + 4 * m / 3 := by
  subst eb33 eA44 eA12 eA11
  ring

/-- The constant b13, which couples the [111] direction to the plane normal to it, equals the bulk modulus minus two thirds of the cubic shear modulus m. -/
theorem constant_13_from_bulk_and_shear_moduli (kb m p A11 A12 A44 b13 : ℝ) (hkb : 0 < kb) (hm : 0 < m) (hp : 0 < p)
    (eA11 : A11 = kb + 4 * p / 3) (eA12 : A12 = kb - 2 * p / 3) (eA44 : A44 = m)
    (eb13 : b13 = (A11 + 2 * A12 - 2 * A44) / 3) :
    b13 = kb - 2 * m / 3 := by
  subst eb13 eA44 eA12 eA11
  ring

/-- The product of the rotated shear constants b44 and b66, less the square of the coupling bd, equals the product of the two cubic shear moduli. -/
theorem rotated_shear_determinant_eq_product_of_cubic_shear_moduli (kb m p A11 A12 A44 b44 b66 bd : ℝ) (hkb : 0 < kb) (hm : 0 < m) (hp : 0 < p)
    (eA11 : A11 = kb + 4 * p / 3) (eA12 : A12 = kb - 2 * p / 3) (eA44 : A44 = m)
    (eb44 : b44 = (A11 - A12 + A44) / 3) (eb66 : b66 = (A11 - A12 + 4 * A44) / 6)
    (ebd : bd = √2 * (A11 - A12 - 2 * A44) / 6) :
    b44 * b66 - bd ^ 2 = m * p := by
  subst ebd eb66 eb44 eA44 eA12 eA11
  field_simp
  rw [Real.sq_sqrt (by positivity)]
  ring

/-- The reciprocal of the relaxed basal shear constant w66 is a weighted mean of the reciprocal cubic shear moduli, with weight 1/3 on 1/p and 2/3 on 1/m. -/
theorem basal_shear_compliance_as_weighted_mean (kb m p A11 A12 A44 b44 b66 bd w66 : ℝ) (hkb : 0 < kb) (hm : 0 < m) (hp : 0 < p)
    (hne : b44 ≠ 0) (hne1 : w66 ≠ 0) (eA11 : A11 = kb + 4 * p / 3)
    (eA12 : A12 = kb - 2 * p / 3) (eA44 : A44 = m) (eb44 : b44 = (A11 - A12 + A44) / 3)
    (eb66 : b66 = (A11 - A12 + 4 * A44) / 6) (ebd : bd = √2 * (A11 - A12 - 2 * A44) / 6)
    (ew66 : w66 = b66 - bd ^ 2 / b44) :
    1 / w66 = 1 / (3 * p) + 2 / (3 * m) := by
  subst ew66 ebd eb66 eb44 eA44 eA12 eA11
  grind

/-- The reciprocal of w44, the relaxed constant for shear containing the hexagonal axis, is a weighted mean of the reciprocal cubic shear moduli. The weight is 2/3 on 1/p and 1/3 on 1/m. -/
theorem axial_shear_compliance_as_weighted_mean (kb m p A11 A12 A44 b44 b66 bd w44 : ℝ) (hkb : 0 < kb) (hm : 0 < m) (hp : 0 < p)
    (hne : b66 ≠ 0) (hne1 : w44 ≠ 0) (eA11 : A11 = kb + 4 * p / 3)
    (eA12 : A12 = kb - 2 * p / 3) (eA44 : A44 = m) (eb44 : b44 = (A11 - A12 + A44) / 3)
    (eb66 : b66 = (A11 - A12 + 4 * A44) / 6) (ebd : bd = √2 * (A11 - A12 - 2 * A44) / 6)
    (ew44 : w44 = b44 - bd ^ 2 / b66) :
    1 / w44 = 2 / (3 * p) + 1 / (3 * m) := by
  subst ew44 ebd eb66 eb44 eA44 eA12 eA11
  grind

/-- The bulk modulus of the cubic crystal is one third of the sum of b33 and twice b13. -/
theorem bulk_modulus_from_constants_33_and_13 (kb m p A11 A12 A44 b13 b33 : ℝ) (hkb : 0 < kb) (hm : 0 < m) (hp : 0 < p)
    (eA11 : A11 = kb + 4 * p / 3) (eA12 : A12 = kb - 2 * p / 3) (eA44 : A44 = m)
    (eb13 : b13 = (A11 + 2 * A12 - 2 * A44) / 3) (eb33 : b33 = (A11 + 2 * A12 + 4 * A44) / 3) :
    (b33 + 2 * b13) / 3 = kb := by
  subst eb33 eb13 eA44 eA12 eA11
  ring

/-- The reciprocal of the cubic shear modulus p equals 3/(2 w44) minus 1/(2 m), where w44 is the relaxed wurtzite shear constant and m the other cubic shear modulus. -/
theorem cubic_shear_modulus_p_from_w44_and_m (kb m p A11 A12 A44 b44 b66 bd w44 : ℝ) (hkb : 0 < kb) (hm : 0 < m) (hp : 0 < p)
    (hne : b66 ≠ 0) (hne1 : 2 * w44 ≠ 0) (eA11 : A11 = kb + 4 * p / 3)
    (eA12 : A12 = kb - 2 * p / 3) (eA44 : A44 = m) (eb44 : b44 = (A11 - A12 + A44) / 3)
    (eb66 : b66 = (A11 - A12 + 4 * A44) / 6) (ebd : bd = √2 * (A11 - A12 - 2 * A44) / 6)
    (ew44 : w44 = b44 - bd ^ 2 / b66) :
    3 / (2 * w44) - 1 / (2 * m) = 1 / p := by
  subst ew44 ebd eb66 eb44 eA44 eA12 eA11
  grind

end WurtziteElasticConstantsFromZincblende
